import Mathlib

/-!
# Charge-sharing read signal of a one-transistor memory cell

A storage capacitor (capacitance cs) shares charge through a transistor with a floating bitline (capacitance cb) precharged to half the supply voltage vdd. With constant capacitances and no leakage, both nodes tend to vf, the capacitance-weighted mean of their initial voltages.

The storage-node voltage minus the bitline voltage is u, initially u0; t is the time since switch-on. With the transfer ratio T = cs/(cs+cb), charge conservation puts the bitline at vf−T·u and the storage node at vf+(1−T)·u.

The transistor obeys the square law with gain factor bt (prefactor bt/2); w is the wordline voltage minus the threshold voltage, assumed above both node voltages. In square_law_current_factors, k is T. In settling_curve_satisfies_decay_equation, k is κ = (1−2T)·u0/(2(w−vf)), and tau is the time constant T·cb/(bt·(w−vf)).
-/

open Real

namespace ChargeSharingReadSignalOfA

/-- For a stored 1, with the storage node initially at vdd, the capacitance-weighted mean voltage minus the precharge voltage vdd/2 equals (vdd/2)/(1 + cb/cs). -/
theorem read_signal_of_stored_one (cs cb vdd : ℝ) (hcs : 0 < cs) (hcb : 0 < cb) :
    (cs * vdd + cb * (vdd / 2)) / (cs + cb) - vdd / 2 = vdd / 2 / (1 + cb / cs) := by
  field_simp
  ring

/-- For a stored 0, with the storage node initially at 0, the capacitance-weighted mean voltage minus the precharge voltage vdd/2 equals −(vdd/2)/(1 + cb/cs). -/
theorem read_signal_of_stored_zero (cs cb vdd : ℝ) (hcs : 0 < cs) (hcb : 0 < cb) :
    (cs * 0 + cb * (vdd / 2)) / (cs + cb) - vdd / 2 = (-(vdd / 2)) / (1 + cb / cs) := by
  field_simp
  ring

/-- With the bitline at vf − k·u and the storage node at vf + (1 − k)·u, where k is the transfer ratio, the square-law current with both terms present equals the conductance bt·(w − vf − (1 − 2k)·u/2) times the voltage difference u. -/
theorem square_law_current_factors (bt u w vf k : ℝ) (hbt : 0 < bt) (hk : 0 < k) :
    bt / 2 * ((w - vf + k * u) ^ 2 - (w - vf - (1 - k) * u) ^ 2) = bt * (w - vf - (1 - 2 * k) * u / 2) * u := by
  ring

/-- For positive t, tau, u0 and k (here κ), the voltage difference U(t) = u0/(k + (1 − k)·exp(t/tau)) satisfies dU/dt = −(U/tau)·(1 − k·U/u0) wherever its denominator is nonzero. -/
theorem settling_curve_satisfies_decay_equation (t tau u0 k : ℝ) (ht : 0 < t) (htau : 0 < tau) (hu0 : 0 < u0) (hk : 0 < k)
    (hne : k + (1 - k) * exp (t / tau) ≠ 0) :
    deriv (fun t ↦ u0 / (k + (1 - k) * exp (t / tau))) t = (-(u0 / (k + (1 - k) * exp (t / tau)))) / tau * (1 - k / (k + (1 - k) * exp (t / tau))) := by
  have hder : HasDerivAt (fun t ↦ u0 / (k + (1 - k) * exp (t / tau))) _ t :=
    (hasDerivAt_const _ u0).fun_div ((((hasDerivAt_id' _).div_const tau).exp.const_mul (1 - k)).const_add k) hne
  rw [hder.deriv]
  field_simp
  ring

end ChargeSharingReadSignalOfA
